import Mathlib

/-!
# Electron mobility in a six-valley semiconductor film under biaxial tension

A (001) semiconductor film has six ellipsoidal conduction valleys on the cube axes, with longitudinal mass ml and transverse mass mt. Biaxial tension lowers the two valleys along the film normal by an energy D relative to the four in-plane valleys. The electrons follow Boltzmann statistics at temperature T, and the relaxation time depends on kinetic energy in the same way in all valleys, regardless of strain. Its transport average is τ.

Here u = D/(k_B·T) is the reduced splitting, and f is the fraction of electrons in the four in-plane valleys. The in-plane mobility and the mobility along the normal, each divided by q·τ with q the elementary charge, are muin and muz. The function (exp u − 1)/(exp u + 2) is the increase of in-plane mobility over the unstrained film, as a share of its limit for large u.
-/

open Real

namespace ElectronMobilityInASixValley

/-- The average of the inverse mass along an in-plane cube axis over the six valleys, with Boltzmann weights, equals the in-plane mobility (divided by q·τ) written with the fraction f. -/
theorem inplane_mobility_eq_boltzmann_average_of_inverse_masses (u ml mt f muin : ℝ) (hu : 0 < u) (hml : 0 < ml) (hmt : 0 < mt)
    (ef : f = 2 / (2 + exp u)) (emuin : muin = (1 - f) / mt + f * (1 / mt + 1 / ml) / 2) :
    (2 / mt + 2 * exp (-u) * (1 / ml + 1 / mt)) / (2 + 4 * exp (-u)) = muin := by
  subst emuin ef
  simp only [Real.exp_add, Real.exp_sub, Real.exp_neg]
  field_simp
  ring

/-- The derivative of the share of the limiting in-plane mobility gain with respect to the reduced splitting u is 3·exp u/(exp u + 2)². -/
theorem deriv_share_of_limiting_mobility_gain (u : ℝ) (hu : 0 < u) :
    deriv (fun u ↦ (exp u - 1) / (exp u + 2)) u = 3 * exp u / (exp u + 2) ^ 2 := by
  have hder : HasDerivAt (fun u ↦ (exp u - 1) / (exp u + 2)) _ u :=
    ((hasDerivAt_id' _).exp.sub_const 1).fun_div ((hasDerivAt_id' _).exp.add_const 2) (by positivity)
  rw [hder.deriv]
  ring

/-- Twice the in-plane mobility plus the mobility along the normal, each divided by q·τ, equals 2/mt + 1/ml, whatever the splitting u > 0. -/
theorem sum_of_mobilities_over_three_axes (u ml mt f muin muz : ℝ) (hu : 0 < u) (hml : 0 < ml) (hmt : 0 < mt)
    (ef : f = 2 / (2 + exp u)) (emuin : muin = (1 - f) / mt + f * (1 / mt + 1 / ml) / 2)
    (emuz : muz = (1 - f) / ml + f / mt) :
    2 * muin + muz = 2 / mt + 1 / ml := by
  subst emuz emuin ef
  ring

end ElectronMobilityInASixValley
